import Mathlib

/-!
# Pauli channels of a qubit: decay rates and Choi eigenvalues for a mixture of two dephasing channels

A qubit obeys dρ/dt = ½Σₖγₖ(σₖρσₖ−ρ), so Bloch component i decays at rate γⱼ+γₖ (i, j, k distinct). A map multiplying the Bloch components by factors f₁, f₂, f₃ has Pauli weights (Choi eigenvalues) c₀ = (1+f₁+f₂+f₃)/4 and cᵢ = (1+fᵢ−fⱼ−fₖ)/4. The trace distance of two states is half the distance between their Bloch vectors.

In the theorems, g1, g2, g3 are constant rates γ₁, γ₂, γ₃; x is time, y is a time step's length, and r1 is the initial difference of two Bloch vectors along axis 1.

Poisson-timed π pulses of rate g about axis 1 or 2, chosen once per run by a fair coin, give on average the channel Λ(t) with factors λ₁ = λ₂ = (1+exp(−2gt))/2 and λ₃ = exp(−2gt). For times t₁ < t₂, a = exp(−2gt₁), b = exp(−2gt₂), and the intermediate map is V = Λ(t₂)Λ(t₁)⁻¹.
-/

open Real

namespace PauliChannelsOfAQubitDecay

/-- For constant rates and two states whose Bloch vectors differ only along axis 1, the squared trace distance D² = (exp(−(g2+g3)x)·r1)²/4 has time derivative −2(g2+g3)D² at every time x > 0. -/
theorem squared_trace_distance_derivative_along_axis_one (g2 g3 r1 x : ℝ) (hx : 0 < x) :
    deriv (fun x ↦ (exp ((-(g2 + g3)) * x) * r1) ^ 2 / 4) x = (-(g2 + g3)) * (exp ((-(g2 + g3)) * x) * r1) ^ 2 / 2 := by
  have hder : HasDerivAt (fun x ↦ (exp ((-(g2 + g3)) * x) * r1) ^ 2 / 4) _ x :=
    ((((hasDerivAt_id' _).const_mul (-(g2 + g3))).exp.mul_const r1).fun_pow 2).div_const 4
  rw [hder.deriv]
  ring

/-- For constant rates, the σ₃ weight of the map over a step of length y has derivative g3/2 with respect to y at y = 0. -/
theorem sigma3_weight_initial_slope_eq_half_rate (g1 g2 g3 : ℝ) :
    deriv (fun y ↦ (1 + exp ((-(g1 + g2)) * y) - exp ((-(g2 + g3)) * y) - exp ((-(g1 + g3)) * y)) / 4) 0 = g3 / 2 := by
  have hder : HasDerivAt (fun y ↦ (1 + exp ((-(g1 + g2)) * y) - exp ((-(g2 + g3)) * y) - exp ((-(g1 + g3)) * y)) / 4) _ 0 :=
    (((((hasDerivAt_id' _).const_mul (-(g1 + g2))).exp.const_add 1).fun_sub ((hasDerivAt_id' _).const_mul (-(g2 + g3))).exp).fun_sub ((hasDerivAt_id' _).const_mul (-(g1 + g3))).exp).div_const 4
  rw [hder.deriv]
  simp
  ring

/-- For the pulse channel, the rate γ₁ = ½ d/dx ln[λ₁/(λ₂λ₃)], whose ratio reduces to 1/exp(−2gx), equals the pulse rate g > 0 at every time x > 0. -/
theorem mixture_first_rate_eq_pulse_rate (x g : ℝ) (hx : 0 < x) (hg : 0 < g) :
    deriv (fun x ↦ log (1 / exp ((-2) * g * x))) x / 2 = g := by
  have hder : HasDerivAt (fun x ↦ log (1 / exp ((-2) * g * x))) _ x :=
    ((hasDerivAt_const _ 1).fun_div ((hasDerivAt_id' _).const_mul ((-2) * g)).exp (by positivity)).log (by positivity)
  rw [hder.deriv]
  field_simp
  ring

/-- The numerator (a+b)(1+a) − 2a(1+b) of the σ₃ weight of V, taken over the denominator 4a(1+a), factors as −(1−a)(a−b). -/
theorem intermediate_map_sigma3_weight_numerator_factors (a b : ℝ) (ha : 0 < a) (hb : 0 < b) :
    (a + b) * (1 + a) - 2 * a * (1 + b) = (-(1 - a)) * (a - b) := by
  ring

/-- The intermediate map V, with Bloch factors (1+b)/(1+a), (1+b)/(1+a) and b/a, has the σ₃ weight −(1−a)(a−b)/[4a(1+a)]. -/
theorem intermediate_map_sigma3_weight_closed_form (a b : ℝ) (ha : 0 < a) (hb : 0 < b) :
    (1 - 2 * (1 + b) / (1 + a) + b / a) / 4 = (-(1 - a)) * (a - b) / (4 * a * (1 + a)) := by
  field_simp
  ring

/-- The inverse map Λ(t₁)⁻¹, with Bloch factors 2/(1+a), 2/(1+a) and 1/a, has the identity weight c₀ = (1+6a+a²)/[4a(1+a)]. -/
theorem inverse_map_identity_weight_closed_form (a : ℝ) (ha : 0 < a) :
    (1 + 4 / (1 + a) + 1 / a) / 4 = (1 + 6 * a + a ^ 2) / (4 * a * (1 + a)) := by
  field_simp
  ring

/-- The inverse map Λ(t₁)⁻¹ has the σ₃ weight c₃ = (1−a)²/[4a(1+a)]. -/
theorem inverse_map_sigma3_weight_closed_form (a : ℝ) (ha : 0 < a) :
    (1 - 4 / (1 + a) + 1 / a) / 4 = (1 - a) ^ 2 / (4 * a * (1 + a)) := by
  field_simp
  ring

/-- The identity weight and the σ₃ weight of the inverse map Λ(t₁)⁻¹ add up to (1+a)/(2a). -/
theorem inverse_map_identity_and_sigma3_weights_sum (a : ℝ) (ha : 0 < a) :
    (1 + 6 * a + a ^ 2) / (4 * a * (1 + a)) + (1 - a) ^ 2 / (4 * a * (1 + a)) = (1 + a) / (2 * a) := by
  field_simp
  ring

end PauliChannelsOfAQubitDecay
